import Mathlib

/-!
# Temperature and pressure slopes of the ionic product of heavy water

Heavy water ionises as 2 D₂O ⇌ D₃O⁺ + OD⁻, with ionic product K_w on the molality scale. The reaction heat capacity ΔC_p and reaction volume ΔV are assumed constant. At the reference state (T₀, P₀) the ionic product is K_w0 and the reaction enthalpy ΔH is ΔH₀. With R the gas constant, tt = T, t0 = T₀, pp = P − P₀, hh = ΔH₀/R, cp = ΔC_p/R, vv = ΔV/R and Hs = ΔH/R = hh + cp·(tt − t0) + vv·pp. The integrated form of ln(K_w/K_w0) is

hh·(1/t0 − 1/tt) + cp·(ln(tt/t0) + t0/tt − 1) − vv·pp/tt.

With constant expansivity al and compressibility ka, the solvent density is proportional to exp(−al·tt + ka·pp). Adding twice the logarithm of this factor gives, up to a constant, ln K_c, where K_c is the ionic product on the molarity scale. The hypotheses take tt, t0, pp, hh, cp, vv, al and ka positive.
-/

open Real

namespace TemperatureAndPressureSlopesOfThe

/-- At fixed pressure, the temperature derivative of the integrated form of ln(K_w/K_w0) is ΔH/(RT²), where ΔH = ΔH₀ + ΔC_p(T − T₀) + ΔV(P − P₀). -/
theorem ln_ionic_product_temperature_slope (tt pp hh cp vv t0 Hs : ℝ) (htt : 0 < tt) (hpp : 0 < pp) (hhh : 0 < hh) (hcp : 0 < cp)
    (hvv : 0 < vv) (ht0 : 0 < t0) (eHs : Hs = hh + cp * (tt - t0) + vv * pp) :
    deriv (fun tt ↦ hh * (1 / t0 - 1 / tt) + cp * (log (tt / t0) + t0 / tt - 1) - vv * pp / tt) tt = Hs / tt ^ 2 := by
  subst eHs
  have hder : HasDerivAt (fun tt ↦ hh * (1 / t0 - 1 / tt) + cp * (log (tt / t0) + t0 / tt - 1) - vv * pp / tt) _ tt :=
    (((((hasDerivAt_const _ 1).fun_div (hasDerivAt_id' _) (by positivity)).const_sub (1 / t0)).const_mul hh).fun_add ((((((hasDerivAt_id' _).div_const t0).log (by positivity)).fun_add ((hasDerivAt_const _ t0).fun_div (hasDerivAt_id' _) (by positivity))).sub_const 1).const_mul cp)).fun_sub ((hasDerivAt_const _ (vv * pp)).fun_div (hasDerivAt_id' _) (by positivity))
  rw [hder.deriv]
  field_simp
  ring

/-- At fixed temperature, the pressure derivative of the integrated form of ln(K_w/K_w0) is −ΔV/(RT). -/
theorem ln_ionic_product_pressure_slope (tt pp hh cp vv t0 : ℝ) (htt : 0 < tt) (hpp : 0 < pp) (hhh : 0 < hh) (hcp : 0 < cp)
    (hvv : 0 < vv) (ht0 : 0 < t0) :
    deriv (fun pp ↦ hh * (1 / t0 - 1 / tt) + cp * (log (tt / t0) + t0 / tt - 1) - vv * pp / tt) pp = (-vv) / tt := by
  have hder : HasDerivAt (fun pp ↦ hh * (1 / t0 - 1 / tt) + cp * (log (tt / t0) + t0 / tt - 1) - vv * pp / tt) _ pp :=
    (((hasDerivAt_id' _).const_mul vv).div_const tt).const_sub (hh * (1 / t0 - 1 / tt) + cp * (log (tt / t0) + t0 / tt - 1))
  rw [hder.deriv]
  ring

/-- At fixed pressure, the temperature derivative of the expression for ln K_c is (ΔH − 2RT²α)/(RT²), where α is the constant expansivity al and ΔH = ΔH₀ + ΔC_p(T − T₀) + ΔV(P − P₀). -/
theorem ln_molarity_ionic_product_temperature_slope (tt pp hh cp vv t0 al ka Hs : ℝ) (htt : 0 < tt) (hpp : 0 < pp) (hhh : 0 < hh)
    (hcp : 0 < cp) (hvv : 0 < vv) (ht0 : 0 < t0) (hal : 0 < al) (hka : 0 < ka)
    (eHs : Hs = hh + cp * (tt - t0) + vv * pp) :
    deriv (fun tt ↦ hh * (1 / t0 - 1 / tt) + cp * (log (tt / t0) + t0 / tt - 1) - vv * pp / tt + 2 * log (exp ((-al) * tt + ka * pp))) tt = (Hs - 2 * tt ^ 2 * al) / tt ^ 2 := by
  subst eHs
  have hder : HasDerivAt (fun tt ↦ hh * (1 / t0 - 1 / tt) + cp * (log (tt / t0) + t0 / tt - 1) - vv * pp / tt + 2 * log (exp ((-al) * tt + ka * pp))) _ tt :=
    ((((((hasDerivAt_const _ 1).fun_div (hasDerivAt_id' _) (by positivity)).const_sub (1 / t0)).const_mul hh).fun_add ((((((hasDerivAt_id' _).div_const t0).log (by positivity)).fun_add ((hasDerivAt_const _ t0).fun_div (hasDerivAt_id' _) (by positivity))).sub_const 1).const_mul cp)).fun_sub ((hasDerivAt_const _ (vv * pp)).fun_div (hasDerivAt_id' _) (by positivity))).fun_add (((((hasDerivAt_id' _).const_mul (-al)).add_const (ka * pp)).exp.log (by positivity)).const_mul 2)
  rw [hder.deriv]
  field_simp
  ring

/-- At fixed temperature, the pressure derivative of the expression for ln K_c is −(ΔV − 2RTκ)/(RT), where κ is the constant compressibility ka. -/
theorem ln_molarity_ionic_product_pressure_slope (tt pp hh cp vv t0 al ka : ℝ) (htt : 0 < tt) (hpp : 0 < pp) (hhh : 0 < hh) (hcp : 0 < cp)
    (hvv : 0 < vv) (ht0 : 0 < t0) (hal : 0 < al) (hka : 0 < ka) :
    deriv (fun pp ↦ hh * (1 / t0 - 1 / tt) + cp * (log (tt / t0) + t0 / tt - 1) - vv * pp / tt + 2 * log (exp ((-al) * tt + ka * pp))) pp = (-(vv - 2 * tt * ka)) / tt := by
  have hder : HasDerivAt (fun pp ↦ hh * (1 / t0 - 1 / tt) + cp * (log (tt / t0) + t0 / tt - 1) - vv * pp / tt + 2 * log (exp ((-al) * tt + ka * pp))) _ pp :=
    ((((hasDerivAt_id' _).const_mul vv).div_const tt).const_sub (hh * (1 / t0 - 1 / tt) + cp * (log (tt / t0) + t0 / tt - 1))).fun_add (((((hasDerivAt_id' _).const_mul ka).const_add ((-al) * tt)).exp.log (by positivity)).const_mul 2)
  rw [hder.deriv]
  field_simp
  ring

end TemperatureAndPressureSlopesOfThe
